import Mathlib

/-!
# Oxygen transfer and flat-band roll-off in a Ru/HfO₂/SiO₂/Si stack

During an anneal, oxygen leaves the HfO₂, diffuses in steady state across a bevelled SiO₂ interlayer and oxidises the silicon. Here xs is the initial interlayer thickness, ts the anneal time, Ds the constant oxygen diffusivity, cs the constant difference in oxygen concentration across the interlayer, and Ns the number density of SiO₂ formula units, each taking two oxygen atoms.

The positive vacancies left in the HfO₂ lower the flat-band voltage below a straight line in equivalent oxide thickness; this lowering is the roll-off. Two sites have initial interlayer thicknesses x1s and x2s. In the thick-interlayer approximation, their roll-offs are As/x1s and As/x2s, where As is the positive roll-off coefficient (voltage times length). Their equivalent oxide thicknesses are then x1s + xhs and x2s + xhs, where xhs is the HfO₂ thickness times the ratio of SiO₂ permittivity to HfO₂ permittivity.
-/

open Real

namespace OxygenTransferAndFlatBandRoll

/-- The interlayer thickness x = √(xs² + Ds·cs·ts/Ns) satisfies the oxygen balance 2·Ns·dx/dts = Ds·cs/x: oxygen consumption per unit area and time equals the diffusive flux. -/
theorem parabolic_growth_satisfies_oxygen_balance (xs ts Ds cs Ns : ℝ) (hxs : 0 < xs) (hts : 0 < ts) (hDs : 0 < Ds) (hcs : 0 < cs)
    (hNs : 0 < Ns) :
    2 * Ns * deriv (fun ts ↦ √(xs ^ 2 + Ds * cs * ts / Ns)) ts = Ds * cs / √(xs ^ 2 + Ds * cs * ts / Ns) := by
  have hder : HasDerivAt (fun ts ↦ √(xs ^ 2 + Ds * cs * ts / Ns)) _ ts :=
    ((((hasDerivAt_id' _).const_mul (Ds * cs)).div_const Ns).const_add (xs ^ 2)).sqrt (by positivity)
  rw [hder.deriv]
  field_simp

/-- For two sites of different thickness with roll-offs As/x1s and As/x2s, the term that the roll-off adds to the slope of the line through their flat-band voltages, (As/x1s − As/x2s)/(x2s − x1s), equals As/(x1s·x2s). -/
theorem roll_off_shift_of_two_site_slope (As x1s x2s : ℝ) (hAs : 0 < As) (hx1s : 0 < x1s) (hx2s : 0 < x2s) (hne : x2s - x1s ≠ 0) :
    (As / x1s - As / x2s) / (x2s - x1s) = As / (x1s * x2s) := by
  field_simp

/-- The roll-offs As/x1s and As/x2s at the distinct equivalent oxide thicknesses x1s + xhs and x2s + xhs extrapolate linearly to As·(1/x1s + 1/x2s + xhs/(x1s·x2s)) at zero equivalent oxide thickness. This is the amount by which they lower the intercept of the line through the two flat-band voltages. -/
theorem roll_off_lowering_of_two_site_intercept (As x1s x2s xhs : ℝ) (hAs : 0 < As) (hx1s : 0 < x1s) (hx2s : 0 < x2s) (hxhs : 0 < xhs)
    (hne : x2s - x1s ≠ 0) :
    (As / x1s * (x2s + xhs) - As / x2s * (x1s + xhs)) / (x2s - x1s) = As * (1 / x1s + 1 / x2s + xhs / (x1s * x2s)) := by
  field_simp
  ring

end OxygenTransferAndFlatBandRoll
